import Mathlib

/-!
# Two vibrating beams coupled by a massless joint

Two beams, each represented by one vibration mode, are connected through a massless joint. Forces are linear and there is no damping. The modal displacements are x1 and x2, and the beams' own stiffnesses are k1 and k2. Springs c1 and c2 connect the joint to the beams, and a spring s connects it to a fixed support. yst is the joint displacement at which the net force on the joint vanishes.

The squared angular frequency of beam 1 with beam 2 held at rest is a, and that of beam 2 with beam 1 held is b. kap is the coupling stiffness c1·c2/(c1 + c2 + s) divided by √(m1·m2), where m1 and m2 are the modal masses. lm and lp are the lower and upper squared angular frequencies of the coupled modes. The ratio (lp − b)/(lp − lm) is beam 1's share of the kinetic energy in the upper mode.
-/

open Real

namespace TwoVibratingBeamsCoupledByA

/-- With the joint at yst, the potential energy of the five springs equals that of two oscillators with stiffnesses k1 + c1 − c1²/(c1 + c2 + s) and k2 + c2 − c2²/(c1 + c2 + s), minus the coupling term c1·c2/(c1 + c2 + s)·x1·x2. -/
theorem potential_energy_with_joint_eliminated (x1 x2 k1 k2 c1 c2 s yst : ℝ) (hk1 : 0 < k1) (hk2 : 0 < k2) (hc1 : 0 < c1) (hc2 : 0 < c2)
    (hs : 0 < s) (eyst : yst = (c1 * x1 + c2 * x2) / (c1 + c2 + s)) :
    k1 * x1 ^ 2 / 2 + k2 * x2 ^ 2 / 2 + c1 * (x1 - yst) ^ 2 / 2 + c2 * (x2 - yst) ^ 2 / 2 + s * yst ^ 2 / 2 = (k1 + c1 - c1 ^ 2 / (c1 + c2 + s)) * x1 ^ 2 / 2 + (k2 + c2 - c2 ^ 2 / (c1 + c2 + s)) * x2 ^ 2 / 2 - c1 * c2 / (c1 + c2 + s) * x1 * x2 := by
  subst eyst
  field_simp
  ring

/-- The derivative of the upper squared frequency with respect to a, at fixed b and kap, is (lp − b)/(lp − lm), beam 1's share of the kinetic energy in that mode. -/
theorem deriv_upper_squared_frequency_eq_kinetic_share (a b kap lm lp : ℝ) (ha : 0 < a) (hb : 0 < b) (hkap : 0 < kap) (hne : lp - lm ≠ 0)
    (elm : lm = (a + b) / 2 - √(((a - b) / 2) ^ 2 + kap ^ 2))
    (elp : lp = (a + b) / 2 + √(((a - b) / 2) ^ 2 + kap ^ 2)) :
    deriv (fun a ↦ (a + b) / 2 + √(((a - b) / 2) ^ 2 + kap ^ 2)) a = (lp - b) / (lp - lm) := by
  subst elp elm
  have hder : HasDerivAt (fun a ↦ (a + b) / 2 + √(((a - b) / 2) ^ 2 + kap ^ 2)) _ a :=
    (((hasDerivAt_id' _).add_const b).div_const 2).fun_add ((((((hasDerivAt_id' _).sub_const b).div_const 2).fun_pow 2).add_const (kap ^ 2)).sqrt (by positivity))
  rw [hder.deriv]
  field_simp
  ring

end TwoVibratingBeamsCoupledByA
